import Mathlib

/-!
# Germanium interdiffusion from a thin SiGe layer: the Gaussian and the peak-loss bound

A SiGe layer with an initially square Ge profile lies between thick Si layers and is annealed. Interdiffusion obeys Fick's law, with a positive coefficient D that depends only on time. Here z is the coordinate along the growth direction, measured from the layer centre, w > 0 is the full initial layer thickness, and th > 0 is the thermal budget, the time integral of D (a length squared).

The Ge fraction x obeys ∂x/∂th = ∂²x/∂z² and is a superposition of shifted copies of the Gaussian g = exp(−z²/(4·th))/√(4π·th). The fractional loss of Ge at the layer centre is erfc(u), with u = w/(4√th), and lies below exp(−u²)/(u√π). The theorems prove two steps of this derivation: the derivative of g with respect to th, and the rewriting of this bound in terms of w and th.
-/

open Real

namespace GermaniumInterdiffusionFromAThinSige

/-- At fixed z and positive thermal budget th, the derivative of the Gaussian g = exp(−z²/(4·th))/√(4π·th) with respect to th equals [z²/(4·th²) − 1/(2·th)]·g. -/
theorem gaussian_derivative_wrt_thermal_budget (z th : ℝ) (hth : 0 < th) :
    deriv (fun th ↦ exp ((-z ^ 2) / (4 * th)) / √(4 * π * th)) th = (z ^ 2 / (4 * th ^ 2) - 1 / (2 * th)) * exp ((-z ^ 2) / (4 * th)) / √(4 * π * th) := by
  have hder : HasDerivAt (fun th ↦ exp ((-z ^ 2) / (4 * th)) / √(4 * π * th)) _ th :=
    ((hasDerivAt_const _ (-z ^ 2)).fun_div ((hasDerivAt_id' _).const_mul 4) (by positivity)).exp.fun_div (((hasDerivAt_id' _).const_mul (4 * π)).sqrt (by positivity)) (by positivity)
  rw [hder.deriv]
  field_simp
  rw [Real.sq_sqrt (by positivity)]
  ring

/-- For positive layer thickness w and thermal budget th, the expression exp(−u²)/(u√π) of the peak-loss bound, taken at u = w/(4√th), equals [4√th/(w√π)]·exp(−w²/(16·th)). -/
theorem peak_loss_bound_expression_in_thickness_and_budget (th w : ℝ) (hth : 0 < th) (hw : 0 < w) :
    exp (-(w / (4 * √th)) ^ 2) / (w / (4 * √th) * √π) = 4 * √th / (w * √π) * exp ((-w ^ 2) / (16 * th)) := by
  field_simp
  rw [Real.sq_sqrt (by positivity)]
  ring

end GermaniumInterdiffusionFromAThinSige
